import Mathlib

/-!
# Effective segregation of oxygen in silicon crystal growth

A silicon crystal grows at constant speed vv from a melt containing oxygen. In a melt layer of thickness dd at the flat interface, oxygen moves by diffusion, with constant diffusivity DD, and by the uniform flow that feeds growth. Beyond the layer the melt is mixed to one concentration. The state is steady, melt and crystal have equal densities, oxygen does not diffuse in the crystal, and the layer has no oxygen source or loss.

The distance from the interface into the melt is z, and prof is the oxygen concentration at z divided by that in the crystal. The equilibrium coefficient kk is the crystal concentration divided by the melt concentration at the interface. The effective coefficient keff is the crystal concentration divided by that of the mixed melt. The dimensionless layer thickness is x = vv·dd/DD.
-/

open Real

namespace EffectiveSegregationOfOxygenInSilicon

/-- The exponential oxygen profile in the melt layer satisfies the steady-state balance of diffusion and flow, DD · d(prof)/dz = −vv · (prof − 1). -/
theorem concentration_profile_satisfies_flux_balance (kk vv DD z prof : ℝ) (hkk : 0 < kk) (hvv : 0 < vv) (hDD : 0 < DD) (hz : 0 < z)
    (eprof : prof = 1 + (1 / kk - 1) * exp ((-vv) * z / DD)) :
    DD * deriv (fun z ↦ 1 + (1 / kk - 1) * exp ((-vv) * z / DD)) z = (-vv) * (prof - 1) := by
  subst eprof
  have hder : HasDerivAt (fun z ↦ 1 + (1 / kk - 1) * exp ((-vv) * z / DD)) _ z :=
    ((((hasDerivAt_id' _).const_mul (-vv)).div_const DD).exp.const_mul (1 / kk - 1)).const_add 1
  rw [hder.deriv]
  field_simp
  ring

/-- At the interface, z = 0, the exponential profile has the value 1/kk, as interface equilibrium requires. -/
theorem concentration_profile_at_interface (kk vv DD : ℝ) (hkk : 0 < kk) (hvv : 0 < vv) (hDD : 0 < DD) :
    1 + (1 / kk - 1) * exp ((-vv) * 0 / DD) = 1 / kk := by
  norm_num

/-- The reciprocal of the profile at the outer edge of the layer, z = dd, equals kk / (kk + (1 − kk) · exp(−vv·dd/DD)), the formula for the effective coefficient. -/
theorem effective_coefficient_from_profile_at_layer_edge (kk vv DD dd : ℝ) (hkk : 0 < kk) (hvv : 0 < vv) (hDD : 0 < DD) (hdd : 0 < dd)
    (hne : 1 + (1 / kk - 1) * exp ((-vv) * dd / DD) ≠ 0)
    (hne1 : kk + (1 - kk) * exp ((-vv) * dd / DD) ≠ 0) :
    1 / (1 + (1 / kk - 1) * exp ((-vv) * dd / DD)) = kk / (kk + (1 - kk) * exp ((-vv) * dd / DD)) := by
  field_simp

/-- The reciprocal of the effective coefficient is a weighted mean of 1 and 1/kk, with weights 1 − exp(−x) and exp(−x). -/
theorem reciprocal_effective_coefficient_as_weighted_mean (kk x keff : ℝ) (hkk : 0 < kk) (hx : 0 < x) (hne : kk + (1 - kk) * exp (-x) ≠ 0)
    (hne1 : keff ≠ 0) (ekeff : keff = kk / (kk + (1 - kk) * exp (-x))) :
    1 / keff = 1 - exp (-x) + exp (-x) / kk := by
  subst ekeff
  field_simp
  ring

/-- The derivative of the effective coefficient with respect to the dimensionless layer thickness x is keff² · (1 − kk)/kk · exp(−x). -/
theorem deriv_effective_coefficient_wrt_layer_thickness (kk x keff : ℝ) (hkk : 0 < kk) (hx : 0 < x) (hne : kk + (1 - kk) * exp (-x) ≠ 0)
    (ekeff : keff = kk / (kk + (1 - kk) * exp (-x))) :
    deriv (fun x ↦ kk / (kk + (1 - kk) * exp (-x))) x = keff ^ 2 * (1 - kk) / kk * exp (-x) := by
  subst ekeff
  have hder : HasDerivAt (fun x ↦ kk / (kk + (1 - kk) * exp (-x))) _ x :=
    (hasDerivAt_const _ kk).fun_div (((hasDerivAt_id' _).fun_neg.exp.const_mul (1 - kk)).const_add kk) hne
  rw [hder.deriv]
  field_simp
  ring

/-- At zero layer thickness, the formula for the effective coefficient gives the equilibrium coefficient kk. -/
theorem effective_coefficient_at_zero_thickness (kk : ℝ) (hkk : 0 < kk) (hne : kk + (1 - kk) * exp (-0) ≠ 0) :
    kk / (kk + (1 - kk) * exp (-0)) = kk := by
  norm_num

/-- The relative change from the effective coefficient keff to the equilibrium coefficient kk is (kk − 1) · (1 − exp(−x)). -/
theorem relative_change_from_effective_to_equilibrium_coefficient (kk x keff : ℝ) (hkk : 0 < kk) (hx : 0 < x) (hne : kk + (1 - kk) * exp (-x) ≠ 0)
    (hne1 : keff ≠ 0) (ekeff : keff = kk / (kk + (1 - kk) * exp (-x))) :
    kk / keff - 1 = (kk - 1) * (1 - exp (-x)) := by
  subst ekeff
  field_simp
  ring

/-- The relative decrease from the effective coefficient keff to 1 is (kk − 1)/kk · exp(−x). -/
theorem relative_decrease_from_effective_coefficient_to_one (kk x keff : ℝ) (hkk : 0 < kk) (hx : 0 < x) (hne : kk + (1 - kk) * exp (-x) ≠ 0)
    (hne1 : keff ≠ 0) (ekeff : keff = kk / (kk + (1 - kk) * exp (-x))) :
    1 - 1 / keff = (kk - 1) / kk * exp (-x) := by
  subst ekeff
  field_simp
  ring

end EffectiveSegregationOfOxygenInSilicon
